import Mathlib

/-!
# Boric acid rejection by a reverse-osmosis membrane

Water with dissolved boric acid flows steadily through a reverse-osmosis membrane. The solute flux, diffusion plus convection, equals the volume flux y times the permeate concentration cc. The reflection coefficient is sr, and pp is the solute permeability of the whole membrane. The scaled depth z runs from 0 at the feed face to 1 at the permeate face; prof is the concentration of a solution in equilibrium with the membrane at z.

In profile_solves_flux_law_for_linear_permeability, x is the depth in units of the membrane thickness, 1 + x the local permeability in matching units, 1 / log 2 the permeability of the whole membrane, and profx the equilibrium concentration at x.

In deriv_rejection_wrt_exponential_factor, x instead stands for the factor exp(−(1 − sr)·y/pp), and the rejected fraction is sr·(1 − x)/(1 − sr·x).
-/

open Real

namespace BoricAcidRejectionByAReverse

/-- With the exponential concentration profile in the scaled depth, the diffusive and convective fluxes add up to the volume flux times the permeate concentration. -/
theorem profile_solves_flux_law_in_scaled_depth (y z pp sr cc prof : ℝ) (hy : 0 < y) (hz : 0 < z) (hpp : 0 < pp) (hsr : 0 < sr)
    (hcc : 0 < cc) (hne : 1 - sr ≠ 0)
    (eprof : prof = cc * (1 - sr * exp ((-(1 - sr)) * y * (1 - z) / pp)) / (1 - sr)) :
    (-pp) * deriv (fun z ↦ cc * (1 - sr * exp ((-(1 - sr)) * y * (1 - z) / pp)) / (1 - sr)) z + (1 - sr) * y * prof = y * cc := by
  subst eprof
  have hder : HasDerivAt (fun z ↦ cc * (1 - sr * exp ((-(1 - sr)) * y * (1 - z) / pp)) / (1 - sr)) _ z :=
    (((((((hasDerivAt_id' _).const_sub 1).const_mul ((-(1 - sr)) * y)).div_const pp).exp.const_mul sr).const_sub 1).const_mul cc).div_const (1 - sr)
  rw [hder.deriv]
  field_simp
  ring

/-- For a local permeability 1 + x that grows linearly with depth, the diffusive and convective fluxes of the given concentration profile add up to the volume flux times the permeate concentration. -/
theorem profile_solves_flux_law_for_linear_permeability (x y sr cc profx : ℝ) (hx : 0 < x) (hy : 0 < y) (hsr : 0 < sr) (hcc : 0 < cc)
    (hne : 1 - sr ≠ 0) (hne1 : 1 / log 2 ≠ 0) (hne2 : log 2 ≠ 0)
    (eprofx : profx = cc * (1 - sr * exp ((-(1 - sr)) * y * (1 - log (1 + x) / log 2) / (1 / log 2))) / (1 - sr)) :
    (-(1 + x)) * deriv (fun x ↦ cc * (1 - sr * exp ((-(1 - sr)) * y * (1 - log (1 + x) / log 2) / (1 / log 2))) / (1 - sr)) x + (1 - sr) * y * profx = y * cc := by
  subst eprofx
  have hder : HasDerivAt (fun x ↦ cc * (1 - sr * exp ((-(1 - sr)) * y * (1 - log (1 + x) / log 2) / (1 / log 2))) / (1 - sr)) _ x :=
    ((((((((((hasDerivAt_id' _).const_add 1).log (by positivity)).div_const (log 2)).const_sub 1).const_mul ((-(1 - sr)) * y)).div_const (1 / log 2)).exp.const_mul sr).const_sub 1).const_mul cc).div_const (1 - sr)
  rw [hder.deriv]
  field_simp
  ring

/-- The derivative of the rejected fraction with respect to the exponential factor x is −sr·(1 − sr)/(1 − sr·x)². -/
theorem deriv_rejection_wrt_exponential_factor (x sr : ℝ) (hx : 0 < x) (hsr : 0 < sr) (hne : 1 - sr * x ≠ 0)
    (hne1 : (1 - sr * x) ^ 2 ≠ 0) :
    deriv (fun x ↦ sr * (1 - x) / (1 - sr * x)) x = (-sr) * (1 - sr) / (1 - sr * x) ^ 2 := by
  have hder : HasDerivAt (fun x ↦ sr * (1 - x) / (1 - sr * x)) _ x :=
    (((hasDerivAt_id' _).const_sub 1).const_mul sr).fun_div (((hasDerivAt_id' _).const_mul sr).const_sub 1) hne
  rw [hder.deriv]
  ring

end BoricAcidRejectionByAReverse
